import Mathlib

/-!
# Relaxation-time identities for geometric magnetoresistance

A wide, short transistor channel lies in a magnetic field B normal to its plane. Its electrons, of charge −e, occupy one two-dimensional parabolic subband with isotropic mass m. The electric field is weak, scattering is described by an energy-dependent relaxation time, and Landau quantisation is left out. The source and drain contacts short the Hall field, so the electric field points along the channel. In the current, t / (1 + u²t²) then takes the place that the relaxation time has without a magnetic field.

Here u = eB/m, and t is the relaxation time at one electron energy ε, measured from the subband edge. The symbol t0 is the average of the relaxation time over energies with the normalised weight ε(−df₀/dε), where f₀ is the Fermi function.
-/

open Real

namespace RelaxationTimeIdentitiesForGeometricMagnetoresistance

/-- The relaxation time divided by 1 + u²t² equals its zero-field value t, minus the second-order term u²t³, plus the exact remainder u⁴t⁵ / (1 + u²t²). -/
theorem relaxation_term_low_field_expansion_with_remainder (u t : ℝ) (hu : 0 < u) (ht : 0 < t) :
    t / (1 + u ^ 2 * t ^ 2) = t - u ^ 2 * t ^ 3 + u ^ 4 * t ^ 5 / (1 + u ^ 2 * t ^ 2) := by
  field_simp
  ring

/-- The cubic t³ − 3t0²t + 2t0³ in the relaxation time equals the squared deviation of t from its average t0, multiplied by t + 2t0. -/
theorem relaxation_time_cubic_factorization (t t0 : ℝ) (ht : 0 < t) (ht0 : 0 < t0) :
    t ^ 3 - 3 * t0 ^ 2 * t + 2 * t0 ^ 3 = (t - t0) ^ 2 * (t + 2 * t0) := by
  ring

end RelaxationTimeIdentitiesForGeometricMagnetoresistance
